import Mathlib

/-!
# First-order quantum correction for a hard-sphere liquid: enlarged diameter and entropy

Liquid CH₄ is modelled as N hard spheres of mass m with Boltzmann statistics. To first order in the thermal wavelength Λ = h/√(2πmk_BT), the quantum correction ΔF to the Helmholtz energy equals the classical change on enlarging the diameter σ to σ + Λ/(2√2). At fixed density, diameter and mass, φ = ΔF/(Nk_BT) is then proportional to 1/√T. These results are taken as premises.

In the first theorem, L is Λ, s is σ, and expand_free is the expanded polynomial in Λ/σ for the factor by which the enlargement multiplies the classical second virial coefficient 2πσ³/3. In the second, t is the temperature T and A = Nk_Bφ√T is a positive, temperature-independent constant, so t·A/√t is ΔF. Minus its derivative with respect to t is the entropy correction ΔS.
-/

open Real

namespace FirstOrderQuantumCorrectionForA

/-- Enlarging the diameter from σ to σ + Λ/(2√2) multiplies the classical second virial coefficient by (1 + Λ/(2√2σ))³, which expands to 1 + 3Λ/(2√2σ) + 3Λ²/(8σ²) + Λ³/(16√2σ³). -/
theorem enlarged_diameter_virial_factor_expansion (L s expand_free : ℝ) (hL : 0 < L) (hs : 0 < s)
    (eexpand_free : expand_free = 1 + 3 * L / (2 * √2 * s) + 3 * L ^ 2 / (8 * s ^ 2) + L ^ 3 / (16 * √2 * s ^ 3)) :
    (1 + L / (2 * √2 * s)) ^ 3 = expand_free := by
  subst eexpand_free
  grind

/-- For a free-energy correction ΔF = T·A/√T with constant A > 0, the entropy correction ΔS = −dΔF/dT equals −ΔF/(2T) at every T > 0. -/
theorem entropy_correction_eq_neg_free_energy_correction_div_two_temperature (A t : ℝ) (hA : 0 < A) (ht : 0 < t) :
    -deriv (fun t ↦ t * A / √t) t = (-(t * A / √t)) / (2 * t) := by
  have hder : HasDerivAt (fun t ↦ t * A / √t) _ t :=
    ((hasDerivAt_id' _).mul_const A).fun_div ((hasDerivAt_id' _).sqrt (by positivity)) (by positivity)
  rw [hder.deriv]
  field_simp
  rw [Real.sq_sqrt (by positivity)]
  ring

end FirstOrderQuantumCorrectionForA
